import Mathlib

/-!
# Switched-capacitor noise: zero-frequency gain and a bound on the missing sideband fraction

In each clock period, a switch of resistance R, whose white thermal noise is the only noise source, connects a capacitor C₁ to zero volts for a time T_on. Then C₁ shares its charge instantaneously and noiselessly with a capacitor C₂. In the theorems, aa = exp(−T_on/(RC₁)) is the settling factor and bb = C₁/(C₁ + C₂) is the charge-sharing ratio. The voltage after sharing obeys yₙ = (1 − bb + aa·bb)·yₙ₋₁ + bb·qₙ, where qₙ is the noise voltage acquired during charging.

A noise analysis keeping finitely many sidebands misses a fraction of the sampled noise density. The ratio of this fraction to that for an ideal sampler behind the same RC pole lies between ((1 − aa)/(1 + aa))² and ((1 + aa)/(1 − aa))². The recursion and these bounds are taken as given; the theorems are algebraic steps based on them.
-/

open Real

namespace SwitchedCapacitorNoiseZeroFrequencyGain

/-- For positive aa and bb and nonzero denominators, the zero-frequency gain of the recursion, bb/(1 − (1 − bb + aa·bb)), equals 1/(1 − aa), which does not depend on the charge-sharing ratio bb. -/
theorem zero_frequency_gain_independent_of_sharing_ratio (aa bb : ℝ) (haa : 0 < aa) (hbb : 0 < bb) (hne : 1 - (1 - bb + aa * bb) ≠ 0)
    (hne1 : 1 - aa ≠ 0) :
    bb / (1 - (1 - bb + aa * bb)) = 1 / (1 - aa) := by
  grind

/-- For a positive settling factor aa ≠ 1, the expression ((1 + aa)/(1 − aa))², the upper bound on the ratio of missing fractions, exceeds one by exactly 4·aa/(1 − aa)². -/
theorem missing_fraction_ratio_upper_bound_minus_one (aa : ℝ) (haa : 0 < aa) (hne : 1 - aa ≠ 0) (hne1 : (1 - aa) ^ 2 ≠ 0) :
    ((1 + aa) / (1 - aa)) ^ 2 - 1 = 4 * aa / (1 - aa) ^ 2 := by
  field_simp
  ring

end SwitchedCapacitorNoiseZeroFrequencyGain
